import Mathlib

/-!
# Stored plasma in an IGBT during inductive turn-off

An IGBT turns off at constant current. A space-charge layer grows from the emitter side (x = 0) into the drift region, which holds a quasi-neutral plasma of electrons and holes. Current densities and the field count as positive along −x; q is the elementary charge.

In the first theorem, the plasma density ahead of the layer edge is P·x/L, where L is the drift-region width and P the density at x = L. It far exceeds the donor density. J is the constant current density that removes the stored charge, and t is the time since the layer began to grow from zero width.

In the second, P is the local plasma density, G its derivative with respect to x, and J the total current density. un and up are the electron and hole mobilities, and u is the thermal voltage k_B·T/q. The diffusion coefficients are un·u and up·u (Einstein relation).
-/

open Real

namespace StoredPlasmaInAnIgbtDuring

/-- The layer width w(t) = √(2·L·J·t/(q·P)) satisfies the charge balance q·(P/L)·w·dw/dt = J at the moving edge for every t > 0. -/
theorem layer_width_satisfies_charge_balance (t q P L J : ℝ) (ht : 0 < t) (hq : 0 < q) (hP : 0 < P) (hL : 0 < L) (hJ : 0 < J) :
    q * (P / L) * √(2 * L * J * t / (q * P)) * deriv (fun t ↦ √(2 * L * J * t / (q * P))) t = J := by
  have hder : HasDerivAt (fun t ↦ √(2 * L * J * t / (q * P))) _ t :=
    (((hasDerivAt_id' _).const_mul (2 * L * J)).div_const (q * P)).sqrt (by positivity)
  rw [hder.deriv]
  field_simp

/-- With the field (J + q·u·(un − up)·G)/(q·(un + up)·P), the drift and diffusion currents of the electrons add up to un·J/(un + up) − q·D·G. Here D = 2·un·up·u/(un + up) is the ambipolar diffusion coefficient. -/
theorem electron_current_eq_mobility_share_sub_ambipolar_diffusion (q P J G un up u : ℝ) (hq : 0 < q) (hP : 0 < P) (hJ : 0 < J) (hG : 0 < G) (hun : 0 < un)
    (hup : 0 < up) (hu : 0 < u) :
    q * un * P * ((J + q * u * (un - up) * G) / (q * (un + up) * P)) - q * un * u * G = un * J / (un + up) - q * (2 * un * up * u / (un + up)) * G := by
  field_simp
  ring

end StoredPlasmaInAnIgbtDuring
